import Mathlib

/-!
# Nonparabolic subband of a thin semiconductor sheet: dispersion, density of states and Fermi integral

Electrons occupy a subband of a semiconductor sheet with hard walls and a uniform band edge. The single isotropic valley has the nonparabolic dispersion E(1 + αE) = ħ²K²/2m, with band-edge mass m and total wave number K. Each envelope state holds two electrons, and the occupation follows Fermi–Dirac statistics.

In the theorems, ee is the energy E and en the energy of the subband edge, both measured from the bulk band edge; a is the nonparabolicity α, and d is the energy above the subband edge. The in-plane term ħ²k²/2m, with in-plane wave number k, is the difference between E(1 + αE) at the electron's energy and at the subband edge. The reduced Fermi level y is the Fermi level minus the subband edge, divided by kT.
-/

open Real

namespace NonparabolicSubbandOfAThinSemiconductor

/-- The difference between E(1 + αE) at the energy ee and at the subband edge en equals the energy above the edge, ee − en, times 1 + a(ee + en). -/
theorem in_plane_term_factorization (ee en a : ℝ) (hee : 0 < ee) (hen : 0 < en) (ha : 0 < a) :
    ee * (1 + a * ee) - en * (1 + a * en) = (ee - en) * (1 + a * (ee + en)) := by
  ring

/-- Written in the energy d above the subband edge, the in-plane term again has the form d(1 + α′d), multiplied by the mass factor 1 + 2a·en. The nonparabolicity α′ is a/(1 + 2a·en). -/
theorem in_plane_term_with_rescaled_mass_and_nonparabolicity (en a d : ℝ) (hen : 0 < en) (ha : 0 < a) (hd : 0 < d) :
    (en + d) * (1 + a * (en + d)) - en * (1 + a * en) = (1 + 2 * a * en) * d * (1 + a * d / (1 + 2 * a * en)) := by
  field_simp
  ring

/-- The derivative of the in-plane term (ee − en)(1 + a(ee + en)) with respect to the energy ee, at fixed subband edge, is 1 + 2a·ee. -/
theorem deriv_in_plane_term_wrt_energy (ee en a : ℝ) (hee : 0 < ee) (hen : 0 < en) (ha : 0 < a) :
    deriv (fun ee ↦ (ee - en) * (1 + a * (ee + en))) ee = 1 + 2 * a * ee := by
  have hder : HasDerivAt (fun ee ↦ (ee - en) * (1 + a * (ee + en))) _ ee :=
    ((hasDerivAt_id' _).sub_const en).fun_mul ((((hasDerivAt_id' _).add_const en).const_mul a).const_add 1)
  rw [hder.deriv]
  ring

/-- For a Fermi level above the subband edge, the derivative of the Fermi integral F₀ = ln(1 + e^y) with respect to the reduced Fermi level y is 1/(1 + e^(−y)). -/
theorem deriv_fermi_integral_zero_wrt_reduced_fermi_level (y : ℝ) (hy : 0 < y) :
    deriv (fun y ↦ log (1 + exp y)) y = 1 / (1 + exp (-y)) := by
  have hder : HasDerivAt (fun y ↦ log (1 + exp y)) _ y :=
    ((hasDerivAt_id' _).exp.const_add 1).log (by positivity)
  rw [hder.deriv]
  simp only [Real.exp_add, Real.exp_sub, Real.exp_neg]
  field_simp
  ring

end NonparabolicSubbandOfAThinSemiconductor
